import Mathlib

/-!
# Amplification factor of a three-stage ADI scheme for three-dimensional diffusion

The diffusion equation ∂C/∂t = D∇²C, with constant diffusivity D, is discretised on a cubic grid of spacing h with reflecting faces. Each time step Δt is split into three stages of length Δt/3, implicit in x, y and z in turn and explicit in the other two directions. Let r = DΔt/h². For a mode cos(θ₁i) cos(θ₂j) cos(θ₃k), where i, j, k are node indices, define

xa = (4r/3) sin²(θ₁/2), xb = (4r/3) sin²(θ₂/2), xc = (4r/3) sin²(θ₃/2).

On this mode, r/3 times the second difference along x, y or z acts as multiplication by −xa, −xb or −xc, respectively. A whole step multiplies the mode's amplitude by the amplification factor

G = (1 − xb − xc)(1 − xa − xc)(1 − xa − xb)/[(1 + xa)(1 + xb)(1 + xc)].

The theorems are algebraic identities, each assuming its variables positive.
-/

open Real

namespace AmplificationFactorOfAThreeStage

/-- For a mode of initial amplitude A = 1, the amplitude A′ = (1 − xb − xc)/(1 + xa) satisfies the equation of the stage implicit in x, A′ − A = −xa·A′ − (xb + xc)·A. -/
theorem first_stage_factor_solves_stage_equation (xa xb xc : ℝ) (hxa : 0 < xa) (hxb : 0 < xb) (hxc : 0 < xc) :
    (1 - xb - xc) / (1 + xa) - 1 = (-xa) * (1 - xb - xc) / (1 + xa) - (xb + xc) := by
  field_simp
  ring

/-- The squared amplification factor G² equals f(xa, xb)·f(xb, xc)·f(xa, xc), with the pair factor f(u, v) = (1 − u − v)²/[(1 + u)(1 + v)]. -/
theorem amplification_factor_sq_eq_product_of_pair_factors (xa xb xc : ℝ) (hxa : 0 < xa) (hxb : 0 < xb) (hxc : 0 < xc) :
    ((1 - xb - xc) * (1 - xa - xc) * (1 - xa - xb) / ((1 + xa) * (1 + xb) * (1 + xc))) ^ 2 = (1 - xa - xb) ^ 2 / ((1 + xa) * (1 + xb)) * ((1 - xb - xc) ^ 2 / ((1 + xb) * (1 + xc))) * ((1 - xa - xc) ^ 2 / ((1 + xa) * (1 + xc))) := by
  field_simp

/-- The denominator of the pair factor f(xa, xb) minus its numerator equals (3/2)·xa·(2 − xa) + (3/2)·xb·(2 − xb) + (xa − xb)²/2. -/
theorem pair_factor_denominator_sub_numerator (xa xb : ℝ) (hxa : 0 < xa) (hxb : 0 < xb) :
    (1 + xa) * (1 + xb) - (1 - xa - xb) ^ 2 = 3 / 2 * xa * (2 - xa) + 3 / 2 * xb * (2 - xb) + (xa - xb) ^ 2 / 2 := by
  ring

/-- For a laterally uniform mode (θ₁ = θ₂ = 0), whose amplification factor is (1 − xc)²/(1 + xc), the numerator minus the denominator equals xc·(xc − 3). -/
theorem uniform_layer_factor_numerator_sub_denominator (xc : ℝ) (hxc : 0 < xc) :
    (1 - xc) ^ 2 - (1 + xc) = xc * (xc - 3) := by
  ring

end AmplificationFactorOfAThreeStage
